import Mathlib

/-!
# Depth blocked by an inhibitor in a cylindrical hole: continuous wall and three-ring model

An inhibitor with constant flux FF at the mouth coats an initially bare, long cylindrical hole of diameter dd for time tt. The wall binds nn molecules per area. Premises: isothermal Knudsen flow (mean speed vv, diffusion coefficient dd·vv/3, wall flux = density·vv/4); no entrance resistance, desorption, floor uptake or gas storage. The molecular current is −Ks times the wall-flux gradient. If unsaturated wall is a perfect sink, zs is the saturated depth.

A model divides the wall into three rings of length hh and capacity Cs, with conductance Gs between neighbours and 2·Gs to the mouth; taus is the first ring's perfect-sink filling time. For Langmuir uptake with sticking probability ss, kap = 3·ss·hh²/dd². From the mouth down, b1, b2, b3 are the ring coverages and v1, v2, w their scaled exposures (time-integrated flux times ss/nn); v0 = ss·FF·tt/nn is the mouth's.
-/

open Real

namespace DepthBlockedByAnInhibitorIn

/-- The product of the cross-section π·dd²/4, the Knudsen diffusion coefficient dd·vv/3 and the ratio 4/vv of density to wall flux equals Ks = π·dd³/3, independent of the mean speed. -/
theorem knudsen_transport_coefficient (dd vv Ks : ℝ) (hdd : 0 < dd) (hvv : 0 < vv) (eKs : Ks = π * dd ^ 3 / 3) :
    π * dd ^ 2 / 4 * (dd * vv / 3) * (4 / vv) = Ks := by
  subst eKs
  field_simp

/-- With Cs = π·dd·hh·nn and Gs = Ks/hh, the ring capacity divided by the current 2·Gs·FF into the first ring equals taus = 3·nn·hh²/(2·dd²·FF). -/
theorem first_ring_filling_time (dd hh nn FF Cs Ks Gs taus : ℝ) (hdd : 0 < dd) (hhh : 0 < hh) (hnn : 0 < nn)
    (hFF : 0 < FF) (eCs : Cs = π * dd * hh * nn) (eKs : Ks = π * dd ^ 3 / 3)
    (eGs : Gs = Ks / hh) (etaus : taus = 3 * nn * hh ^ 2 / (2 * dd ^ 2 * FF)) :
    Cs / (2 * Gs * FF) = taus := by
  subst etaus eGs eKs eCs
  field_simp

/-- At positive times the depth zs = dd·√(2·FF·tt/(3·nn)) satisfies the balance at the saturation front: the wall capacity per length, π·dd·nn, times the time derivative of zs equals the current Ks·FF/zs. -/
theorem square_root_depth_satisfies_front_balance (dd nn FF tt Ks zs : ℝ) (hdd : 0 < dd) (hnn : 0 < nn) (hFF : 0 < FF) (htt : 0 < tt)
    (eKs : Ks = π * dd ^ 3 / 3) (ezs : zs = dd * √(2 * FF * tt / (3 * nn))) :
    π * dd * nn * deriv (fun tt ↦ dd * √(2 * FF * tt / (3 * nn))) tt = Ks * FF / zs := by
  subst ezs eKs
  have hder : HasDerivAt (fun tt ↦ dd * √(2 * FF * tt / (3 * nn))) _ tt :=
    ((((hasDerivAt_id' _).const_mul (2 * FF)).div_const (3 * nn)).sqrt (by positivity)).const_mul dd
  rw [hder.deriv]
  field_simp

/-- The combination ss·Cs/(Gs·nn) of sticking probability, ring capacity, conductance and binding capacity per area equals 3·ss·hh²/dd², the parameter kap. -/
theorem sticking_parameter_from_capacity_and_conductance (dd hh nn ss Cs Ks Gs : ℝ) (hdd : 0 < dd) (hhh : 0 < hh) (hnn : 0 < nn) (hss : 0 < ss)
    (eCs : Cs = π * dd * hh * nn) (eKs : Ks = π * dd ^ 3 / 3) (eGs : Gs = Ks / hh) :
    ss * Cs / (Gs * nn) = 3 * ss * hh ^ 2 / dd ^ 2 := by
  subst eGs eKs eCs
  field_simp

/-- Twice the scaled exposure at the mouth, ss·FF·tt/nn, divided by the parameter 3·ss·hh²/dd² equals the reduced time tt/taus. -/
theorem twice_mouth_exposure_over_kappa_eq_reduced_time (dd hh nn FF tt ss taus : ℝ) (hdd : 0 < dd) (hhh : 0 < hh) (hnn : 0 < nn) (hFF : 0 < FF)
    (htt : 0 < tt) (hss : 0 < ss) (etaus : taus = 3 * nn * hh ^ 2 / (2 * dd ^ 2 * FF)) :
    ss * FF * tt / nn * 2 / (3 * ss * hh ^ 2 / dd ^ 2) = tt / taus := by
  subst etaus
  field_simp

/-- The derivative of the second ring's exposure w + kap·(1 − exp(−w)) with respect to the third ring's exposure w exceeds 1 by kap·(1 − b3), where b3 = 1 − exp(−w) is the third ring's coverage. -/
theorem derivative_of_second_ring_exposure_by_third (w kap b3 : ℝ) (hw : 0 < w) (hkap : 0 < kap) (eb3 : b3 = 1 - exp (-w)) :
    kap * (1 - b3) = deriv (fun w ↦ w + kap * (1 - exp (-w))) w - 1 := by
  subst eb3
  have hder : HasDerivAt (fun w ↦ w + kap * (1 - exp (-w))) _ w :=
    (hasDerivAt_id' _).fun_add (((hasDerivAt_id' _).fun_neg.exp.const_sub 1).const_mul kap)
  rw [hder.deriv]
  ring

/-- If the exposures and Langmuir coverages obey the three-ring recursion from the last ring up to the mouth, then 2·v0/kap equals the weighted sum of coverages b1 + 3·b2 + 5·b3 plus the term 2·w/kap from the last ring's exposure. -/
theorem mouth_exposure_from_weighted_ring_coverages (w kap b3 v2 b2 v1 b1 v0 : ℝ) (hw : 0 < w) (hkap : 0 < kap) (eb3 : b3 = 1 - exp (-w))
    (ev2 : v2 = w + kap * b3) (eb2 : b2 = 1 - exp (-v2)) (ev1 : v1 = v2 + kap * (b2 + b3))
    (eb1 : b1 = 1 - exp (-v1)) (ev0 : v0 = v1 + kap * (b1 + b2 + b3) / 2) :
    2 * v0 / kap = b1 + 3 * b2 + 5 * b3 + 2 * w / kap := by
  subst ev0 eb1 ev1 eb2 ev2 eb3
  field_simp
  ring

end DepthBlockedByAnInhibitorIn
